import Mathlib

/-!
# Coverage and humidity exponent of leakage through a BET water film

Water vapour is in equilibrium with an insulating surface whose equivalent, independent sites carry molecular stacks of unlimited height. Every molecule after the first binds as in liquid water (BET model). The leakage current is assumed proportional to theta^m with constant m > 0, so its local humidity exponent is m·nu.

Here x is the relative humidity (0 < x < 1), C is the first layer's binding constant divided by the liquid's, and Den = 1+(C−1)x. The fraction of bare sites is f0, and that with height i ≥ 1 is C·f0·xⁱ. Zs = 1+Cx/(1−x) is the partition sum per site, theta the coverage (mean stack height), and nu = d(ln theta)/d(ln x). For C > 2, s = √(C−1) and xs is the humidity (s−1)/(s(s+1)). The closed forms of the series, f0, theta and nu are taken as given.
-/

open Real

namespace CoverageAndHumidityExponentOfLeakage

/-- Applying x·d/dx to x/(1−x), the closed form of Σxⁱ over i ≥ 1, gives x/(1−x)². -/
theorem x_deriv_of_geometric_sum (x : ℝ) (hx : 0 < x) (hne : 1 - x ≠ 0) (hne1 : (1 - x) ^ 2 ≠ 0) :
    x * deriv (fun x ↦ x / (1 - x)) x = x / (1 - x) ^ 2 := by
  have hder : HasDerivAt (fun x ↦ x / (1 - x)) _ x :=
    (hasDerivAt_id' _).fun_div ((hasDerivAt_id' _).const_sub 1) hne
  rw [hder.deriv]
  ring

/-- Applying x·d/dx to x/(1−x)², the closed form of Σi·xⁱ, gives x(1+x)/(1−x)³. -/
theorem x_deriv_of_first_moment_sum (x : ℝ) (hx : 0 < x) (hne : (1 - x) ^ 2 ≠ 0) (hne1 : (1 - x) ^ 3 ≠ 0) :
    x * deriv (fun x ↦ x / (1 - x) ^ 2) x = x * (1 + x) / (1 - x) ^ 3 := by
  have hder : HasDerivAt (fun x ↦ x / (1 - x) ^ 2) _ x :=
    (hasDerivAt_id' _).fun_div (((hasDerivAt_id' _).const_sub 1).fun_pow 2) hne
  rw [hder.deriv]
  grind

/-- The bare-site fraction f0 = (1−x)/Den satisfies the normalisation condition f0·Zs = 1. -/
theorem bare_fraction_mul_partition_sum_eq_one (x C Zs Den f0 : ℝ) (hx : 0 < x) (hC : 0 < C) (hne : 1 - x ≠ 0) (hne1 : Den ≠ 0)
    (eZs : Zs = 1 + C * x / (1 - x)) (eDen : Den = 1 + (C - 1) * x)
    (ef0 : f0 = (1 - x) / Den) :
    f0 * Zs = 1 := by
  subst ef0 eDen eZs
  grind

/-- With f0 = (1−x)/Den, the expression C·f0·x/(1−x)² for the mean stack height equals the BET coverage theta = Cx/((1−x)·Den). -/
theorem mean_height_eq_bet_isotherm (x C Den f0 theta : ℝ) (hx : 0 < x) (hC : 0 < C) (hne : Den ≠ 0)
    (hne1 : (1 - x) * Den ≠ 0) (hne2 : (1 - x) ^ 2 ≠ 0) (eDen : Den = 1 + (C - 1) * x)
    (ef0 : f0 = (1 - x) / Den) (etheta : theta = C * x / ((1 - x) * Den)) :
    C * f0 * x / (1 - x) ^ 2 = theta := by
  subst etheta ef0 eDen
  field_simp

/-- The coverage exponent nu = 1/(1−x) − (C−1)x/Den can be written as 1 + x/(1−x) − (C−1)x/Den. -/
theorem coverage_exponent_three_term_form (x C Den nu : ℝ) (hx : 0 < x) (hC : 0 < C) (hne : 1 - x ≠ 0) (hne1 : Den ≠ 0)
    (eDen : Den = 1 + (C - 1) * x) (enu : nu = 1 / (1 - x) - (C - 1) * x / Den) :
    nu = 1 + x / (1 - x) - (C - 1) * x / Den := by
  subst enu eDen
  field_simp
  ring

/-- The coverage exponent nu = 1/(1−x) − (C−1)x/Den can be written as x/(1−x) + 1/Den. -/
theorem coverage_exponent_two_term_form (x C Den nu : ℝ) (hx : 0 < x) (hC : 0 < C) (hne : 1 - x ≠ 0) (hne1 : Den ≠ 0)
    (eDen : Den = 1 + (C - 1) * x) (enu : nu = 1 / (1 - x) - (C - 1) * x / Den) :
    nu = x / (1 - x) + 1 / Den := by
  subst enu eDen
  grind

/-- The logarithmic derivative (x/Zs)·dZs/dx of the partition sum equals the BET coverage theta. -/
theorem log_deriv_of_partition_sum_eq_coverage (x C Zs Den theta : ℝ) (hx : 0 < x) (hC : 0 < C) (hne : 1 - x ≠ 0)
    (hne1 : (1 - x) * Den ≠ 0) (hne2 : Zs ≠ 0) (eZs : Zs = 1 + C * x / (1 - x))
    (eDen : Den = 1 + (C - 1) * x) (etheta : theta = C * x / ((1 - x) * Den)) :
    x * deriv (fun x ↦ 1 + C * x / (1 - x)) x / Zs = theta := by
  subst etheta eDen eZs
  have hder : HasDerivAt (fun x ↦ 1 + C * x / (1 - x)) _ x :=
    (((hasDerivAt_id' _).const_mul C).fun_div ((hasDerivAt_id' _).const_sub 1) hne).const_add 1
  rw [hder.deriv]
  field_simp
  ring

/-- The expression C·f0·x(1+x)/(1−x)³ for the mean square stack height equals theta·(1+x)/(1−x). -/
theorem mean_square_height_in_terms_of_coverage (x C Den f0 theta : ℝ) (hx : 0 < x) (hC : 0 < C) (hne : Den ≠ 0)
    (hne1 : (1 - x) * Den ≠ 0) (hne2 : (1 - x) ^ 3 ≠ 0) (hne3 : 1 - x ≠ 0)
    (eDen : Den = 1 + (C - 1) * x) (ef0 : f0 = (1 - x) / Den)
    (etheta : theta = C * x / ((1 - x) * Den)) :
    C * f0 * x * (1 + x) / (1 - x) ^ 3 = theta * (1 + x) / (1 - x) := by
  subst etheta ef0 eDen
  field_simp

/-- The derivative of the coverage exponent nu with respect to the humidity x is 1/(1−x)² − (C−1)/Den². -/
theorem slope_of_coverage_exponent (x C Den : ℝ) (hx : 0 < x) (hC : 0 < C) (hne : 1 - x ≠ 0) (hne1 : 1 + (C - 1) * x ≠ 0)
    (hne2 : (1 - x) ^ 2 ≠ 0) (hne3 : Den ^ 2 ≠ 0) (eDen : Den = 1 + (C - 1) * x) :
    deriv (fun x ↦ 1 / (1 - x) - (C - 1) * x / (1 + (C - 1) * x)) x = 1 / (1 - x) ^ 2 - (C - 1) / Den ^ 2 := by
  subst eDen
  have hder : HasDerivAt (fun x ↦ 1 / (1 - x) - (C - 1) * x / (1 + (C - 1) * x)) _ x :=
    ((hasDerivAt_const _ 1).fun_div ((hasDerivAt_id' _).const_sub 1) hne).fun_sub (((hasDerivAt_id' _).const_mul (C - 1)).fun_div (((hasDerivAt_id' _).const_mul (C - 1)).const_add 1) hne1)
  rw [hder.deriv]
  ring

/-- With C−1 written as s², the derivative of the coverage exponent x/(1−x) + 1/(1+s²x) with respect to x is the product [s(s+1)x − (s−1)]·[1 + s²x + s(1−x)] divided by (1−x)²(1+s²x)². -/
theorem slope_of_coverage_exponent_factorised (x s : ℝ) (hx : 0 < x) (hs : 0 < s) (hne : 1 - x ≠ 0)
    (hne1 : (1 - x) ^ 2 * (1 + s ^ 2 * x) ^ 2 ≠ 0) :
    deriv (fun x ↦ x / (1 - x) + 1 / (1 + s ^ 2 * x)) x = (s * (s + 1) * x - (s - 1)) * (1 + s ^ 2 * x + s * (1 - x)) / ((1 - x) ^ 2 * (1 + s ^ 2 * x) ^ 2) := by
  have hder : HasDerivAt (fun x ↦ x / (1 - x) + 1 / (1 + s ^ 2 * x)) _ x :=
    ((hasDerivAt_id' _).fun_div ((hasDerivAt_id' _).const_sub 1) hne).fun_add ((hasDerivAt_const _ 1).fun_div (((hasDerivAt_id' _).const_mul (s ^ 2)).const_add 1) (by positivity))
  rw [hder.deriv]
  field_simp
  ring

/-- At the humidity xs = (s−1)/(s(s+1)), the two terms whose difference is the slope of the coverage exponent are equal: 1/(1−xs)² = s²/(1+s²·xs)². -/
theorem slope_terms_cancel_at_xs (s xs : ℝ) (hs : 0 < s) (hne : (1 - xs) ^ 2 ≠ 0) (hne1 : (1 + s ^ 2 * xs) ^ 2 ≠ 0)
    (exs : xs = (s - 1) / (s * (s + 1))) :
    1 / (1 - xs) ^ 2 = s ^ 2 / (1 + s ^ 2 * xs) ^ 2 := by
  subst exs
  field_simp
  ring

end CoverageAndHumidityExponentOfLeakage
